import Mathlib

/-!
# Quadratic voltage coefficient of layered MIM capacitors

A metal–insulator–metal capacitor has one dielectric film or several uniform layers in series, with no charge in or between the layers. Its small-signal capacitance per area at bias V is c₀(1 + αV² + …), where α is the quadratic voltage coefficient.

Ef is the electric field, D the displacement and ep the zero-field permittivity of a material. The coefficient an is defined by dD/dEf = ep(1 + an·Ef²), and bn by D/Ef = ep(1 + bn·Ef²). A layer of thickness dn has, by itself, zero-bias capacitance per area ep/dn and quadratic coefficient an/dn². The whole stack has zero-bias capacitance per area kc, and kc·dn/ep is the layer's share of the voltage at low bias.

For a two-layer stack with α = 0, p and −r are the quadratic coefficients of single films of the first and second material, each with capacitance per area kc.
-/

open Real

namespace QuadraticVoltageCoefficientOfLayeredMim

/-- The displacement ep(Ef + an·Ef³/3) has the derivative ep(1 + an·Ef²) with respect to the field. -/
theorem differential_permittivity_of_cubic_displacement (Ef an ep : ℝ) (hEf : 0 < Ef) (han : 0 < an) (hep : 0 < ep) :
    deriv (fun Ef ↦ ep * (Ef + an * Ef ^ 3 / 3)) Ef = ep * (1 + an * Ef ^ 2) := by
  have hder : HasDerivAt (fun Ef ↦ ep * (Ef + an * Ef ^ 3 / 3)) _ Ef :=
    ((hasDerivAt_id' _).fun_add ((((hasDerivAt_id' _).fun_pow 3).const_mul an).div_const 3)).const_mul ep
  rw [hder.deriv]
  ring

/-- If the ratio of displacement to field is ep(1 + bn·Ef²), the derivative of the displacement with respect to the field is ep(1 + 3·bn·Ef²). -/
theorem differential_permittivity_from_ratio_permittivity (Ef bn ep : ℝ) (hEf : 0 < Ef) (hbn : 0 < bn) (hep : 0 < ep) :
    deriv (fun Ef ↦ ep * (1 + bn * Ef ^ 2) * Ef) Ef = ep * (1 + 3 * bn * Ef ^ 2) := by
  have hder : HasDerivAt (fun Ef ↦ ep * (1 + bn * Ef ^ 2) * Ef) _ Ef :=
    (((((hasDerivAt_id' _).fun_pow 2).const_mul bn).const_add 1).const_mul ep).fun_mul (hasDerivAt_id' _)
  rw [hder.deriv]
  ring

/-- A layer's own quadratic voltage coefficient, divided by the cube of its own zero-bias capacitance per area, equals an·dn/ep³. -/
theorem layer_coefficient_div_capacitance_cubed (an dn ep : ℝ) (han : 0 < an) (hdn : 0 < dn) (hep : 0 < ep) :
    an / dn ^ 2 / (ep / dn) ^ 3 = an * dn / ep ^ 3 := by
  field_simp

/-- A layer's own quadratic voltage coefficient times the cube of its voltage share equals the voltage share times the coefficient of a single film of the same material with the capacitance per area of the whole stack. -/
theorem layer_contribution_eq_share_mul_single_film_coefficient (an dn ep kc : ℝ) (han : 0 < an) (hdn : 0 < dn) (hep : 0 < ep) (hkc : 0 < kc) :
    an / dn ^ 2 * (kc * dn / ep) ^ 3 = kc * dn / ep * an * kc ^ 2 / ep ^ 2 := by
  field_simp

/-- With the voltage shares r/(p + r) and p/(p + r) of the balanced stack as weights, the weighted sum of the squared single-film coefficients equals p·r. -/
theorem balanced_stack_weighted_sum_of_squared_coefficients (p r : ℝ) (hp : 0 < p) (hr : 0 < r) :
    r / (p + r) * p ^ 2 + p / (p + r) * r ^ 2 = p * r := by
  field_simp

end QuadraticVoltageCoefficientOfLayeredMim
